import Mathlib

/-!
# Droplet evaporation with diffusive and interfacial resistances in series

A spherical droplet of radius a and liquid molar volume Vs evaporates at fixed temperature with outward molar flux Js. The dilute vapour diffuses steadily by Fick's law, with coefficient Ds, right up to the surface; r is the distance from the centre. Its concentration is Cx at the surface and Cf far away; dCs is the saturation concentration minus Cf. The flux across the surface obeys the Hertz–Knudsen law, (als·cs/4)·(saturation concentration − Cx), with evaporation coefficient als and mean molecular speed cs. The diffusive resistance a/Ds equals the interfacial resistance 4/(als·cs) at the crossover radius 4·Ds/(als·cs), also written b. The mean free path is defined as 3·Ds/cs. The variable w is the time left until the droplet vanishes. All these quantities are positive.
-/

open Real

namespace DropletEvaporationWithDiffusiveAndInterfacial

/-- The derivative of the droplet's mole number 4πa³/(3·Vs) with respect to the radius, multiplied by the rate of change of the radius −Vs·Js, equals −4πa²·Js, which is minus the surface area times the flux. -/
theorem recession_speed_gives_molar_loss_rate (a Vs Js : ℝ) (ha : 0 < a) (hVs : 0 < Vs) (hJs : 0 < Js) :
    deriv (fun a ↦ 4 * π * a ^ 3 / (3 * Vs)) a * ((-Vs) * Js) = (-4) * π * a ^ 2 * Js := by
  have hder : HasDerivAt (fun a ↦ 4 * π * a ^ 3 / (3 * Vs)) _ a :=
    (((hasDerivAt_id' _).fun_pow 3).const_mul (4 * π)).div_const (3 * Vs)
  rw [hder.deriv]
  field_simp
  ring

/-- For the concentration profile Cf + (Cx − Cf)·a/r, the Fick flux at the surface r = a is Ds·(Cx − Cf)/a. -/
theorem fick_flux_at_droplet_surface (a Ds Cf Cx : ℝ) (ha : 0 < a) (hDs : 0 < Ds) (hCf : 0 < Cf) (hCx : 0 < Cx) :
    (-Ds) * deriv (fun r ↦ Cf + (Cx - Cf) * a / r) a = Ds * (Cx - Cf) / a := by
  have hder : HasDerivAt (fun r ↦ Cf + (Cx - Cf) * a / r) _ a :=
    ((hasDerivAt_const _ ((Cx - Cf) * a)).fun_div (hasDerivAt_id' _) (by positivity)).const_add Cf
  rw [hder.deriv]
  field_simp
  ring

/-- When the surface concentration exceeds the distant one by dCs·a/(a + 4·Ds/(als·cs)), the Hertz–Knudsen flux equals dCs divided by the sum of the diffusive and interfacial resistances. -/
theorem hertz_knudsen_flux_eq_series_resistance_flux (a Ds cs als dCs : ℝ) (ha : 0 < a) (hDs : 0 < Ds) (hcs : 0 < cs) (hals : 0 < als)
    (hdCs : 0 < dCs) :
    als * cs / 4 * (dCs - dCs * a / (a + 4 * Ds / (als * cs))) = dCs / (a / Ds + 4 / (als * cs)) := by
  field_simp
  ring

/-- When the surface concentration exceeds the distant one by dCs·a/(a + 4·Ds/(als·cs)), the diffusive flux, Ds/a times this excess, equals dCs divided by the sum of the diffusive and interfacial resistances. -/
theorem diffusive_flux_eq_series_resistance_flux (a Ds cs als dCs : ℝ) (ha : 0 < a) (hDs : 0 < Ds) (hcs : 0 < cs) (hals : 0 < als)
    (hdCs : 0 < dCs) :
    Ds / a * dCs * a / (a + 4 * Ds / (als * cs)) = dCs / (a / Ds + 4 / (als * cs)) := by
  field_simp

/-- The ratio of the crossover radius to the droplet radius equals 4·Kn/(3·als), where the Knudsen number Kn = 3·Ds/(cs·a) is the mean free path divided by the radius. -/
theorem crossover_radius_ratio_in_terms_of_knudsen_number (a Ds cs als : ℝ) (ha : 0 < a) (hDs : 0 < Ds) (hcs : 0 < cs) (hals : 0 < als) :
    4 * Ds / (als * cs) / a = 4 * (3 * Ds / (cs * a)) / (3 * als) := by
  ring

/-- The radius a = √(b² + 2·Ds·Vs·dCs·w) − b has a derivative with respect to the remaining time w equal to Vs·dCs divided by the total resistance a/Ds + b/Ds, which is assumed nonzero. -/
theorem radius_formula_satisfies_shrinkage_equation (b w Ds Vs dCs : ℝ) (hb : 0 < b) (hw : 0 < w) (hDs : 0 < Ds) (hVs : 0 < Vs)
    (hdCs : 0 < dCs) (hne : (√(b ^ 2 + 2 * Ds * Vs * dCs * w) - b) / Ds + b / Ds ≠ 0) :
    deriv (fun w ↦ √(b ^ 2 + 2 * Ds * Vs * dCs * w) - b) w = Vs * dCs / ((√(b ^ 2 + 2 * Ds * Vs * dCs * w) - b) / Ds + b / Ds) := by
  have hder : HasDerivAt (fun w ↦ √(b ^ 2 + 2 * Ds * Vs * dCs * w) - b) _ w :=
    ((((hasDerivAt_id' _).const_mul (2 * Ds * Vs * dCs)).const_add (b ^ 2)).sqrt (by positivity)).sub_const b
  rw [hder.deriv]
  grind

end DropletEvaporationWithDiffusiveAndInterfacial
